import Mathlib

/-!
# Dopant vapour in the gap between a solid source and a silicon wafer

A dopant source (z=0) faces a silicon wafer (z=Ls) across an isothermal gap of still gas. The dilute vapour diffuses steadily by Fick's law with diffusivity Ds. At local density n, the source emits the net flux ks(ceq−n), where ceq is its equilibrium vapour density, and the wafer takes up kw·n. Write kk = ks+kw, the plateau concentration cps = ks·ceq/kk, and the Biot numbers bs = ks·Ls/Ds, bw = kw·Ls/Ds. Without an edge, the profile is n∞(z) = cps[1+bw(1−z/Ls)]/[1+bs·bw/(bs+bw)], and nL = n∞(Ls). For a thin gap with its edge held at density cₑ, ds = 1−cₑ/cps is the relative edge deficit and y is the weight of cₑ in the mean density cps(1−ds·y). In the last theorem, z is the position divided by Ls, and v is a mode's axial wavenumber times Ls.
-/

open Real

namespace DopantVapourInTheGapBetween

/-- For the profile n∞ of a gap without an edge, the diffusive flux −Ds·dn∞/dz at any z > 0 equals the net emission of the source, ks(ceq − n∞(0)). -/
theorem diffusive_flux_eq_source_emission (z Ds Ls ks kw ceq : ℝ) (hz : 0 < z) (hDs : 0 < Ds) (hLs : 0 < Ls) (hks : 0 < ks)
    (hkw : 0 < kw) (hceq : 0 < ceq) :
    (-Ds) * deriv (fun z ↦ ks * ceq / (ks + kw) / (1 + ks * Ls / Ds * (kw * Ls / Ds) / ((ks + kw) * Ls / Ds)) * (1 + kw * Ls / Ds * (1 - z / Ls))) z = ks * (ceq - ks * ceq / (ks + kw) / (1 + ks * Ls / Ds * (kw * Ls / Ds) / ((ks + kw) * Ls / Ds)) * (1 + kw * Ls / Ds * (1 - 0 / Ls))) := by
  have hder : HasDerivAt (fun z ↦ ks * ceq / (ks + kw) / (1 + ks * Ls / Ds * (kw * Ls / Ds) / ((ks + kw) * Ls / Ds)) * (1 + kw * Ls / Ds * (1 - z / Ls))) _ z :=
    (((((hasDerivAt_id' _).div_const Ls).const_sub 1).const_mul (kw * Ls / Ds)).const_add 1).const_mul (ks * ceq / (ks + kw) / (1 + ks * Ls / Ds * (kw * Ls / Ds) / ((ks + kw) * Ls / Ds)))
  rw [hder.deriv]
  field_simp
  ring

/-- For the profile n∞, the diffusive flux −Ds·dn∞/dz at any z > 0 equals the uptake of the wafer, kw·n∞(Ls). -/
theorem diffusive_flux_eq_wafer_uptake (z Ds Ls ks kw ceq : ℝ) (hz : 0 < z) (hDs : 0 < Ds) (hLs : 0 < Ls) (hks : 0 < ks)
    (hkw : 0 < kw) (hceq : 0 < ceq) :
    (-Ds) * deriv (fun z ↦ ks * ceq / (ks + kw) / (1 + ks * Ls / Ds * (kw * Ls / Ds) / ((ks + kw) * Ls / Ds)) * (1 + kw * Ls / Ds * (1 - z / Ls))) z = kw * (ks * ceq / (ks + kw) / (1 + ks * Ls / Ds * (kw * Ls / Ds) / ((ks + kw) * Ls / Ds)) * (1 + kw * Ls / Ds * (1 - Ls / Ls))) := by
  have hder : HasDerivAt (fun z ↦ ks * ceq / (ks + kw) / (1 + ks * Ls / Ds * (kw * Ls / Ds) / ((ks + kw) * Ls / Ds)) * (1 + kw * Ls / Ds * (1 - z / Ls))) _ z :=
    (((((hasDerivAt_id' _).div_const Ls).const_sub 1).const_mul (kw * Ls / Ds)).const_add 1).const_mul (ks * ceq / (ks + kw) / (1 + ks * Ls / Ds * (kw * Ls / Ds) / ((ks + kw) * Ls / Ds)))
  rw [hder.deriv]
  field_simp
  ring

/-- In a gap without an edge, the flux kw·nL into the wafer equals ceq divided by the sum of the resistances of the source, the gas and the wafer, 1/ks + Ls/Ds + 1/kw. -/
theorem wafer_uptake_eq_ceq_div_series_resistance (Ds Ls ks kw ceq kk cps nL : ℝ) (hDs : 0 < Ds) (hLs : 0 < Ls) (hks : 0 < ks)
    (hkw : 0 < kw) (hceq : 0 < ceq) (ekk : kk = ks + kw) (ecps : cps = ks * ceq / kk)
    (enL : nL = cps / (1 + ks * Ls / Ds * (kw * Ls / Ds) / (kk * Ls / Ds))) :
    kw * nL = ceq / (1 / ks + Ls / Ds + 1 / kw) := by
  subst enL ecps ekk
  field_simp
  ring

/-- At the mean density cps(1 − ds·y), with positive ds and y, the net emission of the source per unit area equals cps(kw + ks·ds·y). -/
theorem net_emission_in_terms_of_edge_deficit (y ks kw ceq ds kk cps : ℝ) (hy : 0 < y) (hks : 0 < ks) (hkw : 0 < kw) (hceq : 0 < ceq)
    (hds : 0 < ds) (ekk : kk = ks + kw) (ecps : cps = ks * ceq / kk) :
    ks * (ceq - cps * (1 - ds * y)) = cps * (kw + ks * ds * y) := by
  subst ecps ekk
  field_simp
  ring

/-- For the axial mode φ(z) = cos(v·z) + (bs/v)·sin(v·z), the residual −φ′(1) − bw·φ(1) of the boundary condition at the wafer equals [(v² − bs·bw)·sin v − v(bs + bw)·cos v]/v. -/
theorem axial_mode_wafer_condition_residual (v bs bw : ℝ) (hv : 0 < v) (hbs : 0 < bs) (hbw : 0 < bw) :
    (-deriv (fun z ↦ cos (v * z) + bs / v * sin (v * z)) 1) - bw * (cos (v * 1) + bs / v * sin (v * 1)) = ((v ^ 2 - bs * bw) * sin v - v * (bs + bw) * cos v) / v := by
  have hder : HasDerivAt (fun z ↦ cos (v * z) + bs / v * sin (v * z)) _ 1 :=
    ((hasDerivAt_id' _).const_mul v).cos.fun_add (((hasDerivAt_id' _).const_mul v).sin.const_mul (bs / v))
  rw [hder.deriv]
  field_simp
  ring

end DopantVapourInTheGapBetween
